import Mathlib

/-!
# Etch-rate non-uniformity and oxide loss from an over-etched wafer

Polysilicon is etched down to an oxide layer for a total time xT. Its thickness ranges from H(1 − af) to H(1 + af) and its etch rate, constant in time, from rr(1 − ef) to rr(1 + ef); af and ef are fractional non-uniformities. Oxide etching starts where and when the polysilicon clears, at the local polysilicon rate divided by the selectivity Sel, and the oxide does not run out. Site 1 has the thinnest film and fastest rate, site 2 the thickest film and slowest rate.

In the first theorem, f1 and f2 are the sites' clearing times, and g1 and g2 their oxide losses at time xT. In the others, the clearing times are x1 and x2, and y1 is site 1's oxide loss at xT. When the whole wafer is clear, at time x2, site 1 has lost y1(x2 − x1)/(xT − x1).
-/

open Real

namespace EtchRateNonUniformityAndOxide

/-- The oxide etch rates at the two sites are g1/(xT − f1) and g2/(xT − f2), each a loss divided by its exposure time. Their difference divided by their sum equals the etch-rate non-uniformity ef. -/
theorem rate_nonuniformity_from_oxide_rates (xT H af ef rr Sel f1 f2 g1 g2 : ℝ) (hxT : 0 < xT) (hH : 0 < H) (haf : 0 < af)
    (hef : 0 < ef) (hrr : 0 < rr) (hSel : 0 < Sel) (hne : rr * (1 - ef) ≠ 0)
    (hne1 : g1 / (xT - f1) + g2 / (xT - f2) ≠ 0) (hne2 : xT - f1 ≠ 0) (hne3 : xT - f2 ≠ 0)
    (ef1 : f1 = H * (1 - af) / (rr * (1 + ef))) (ef2 : f2 = H * (1 + af) / (rr * (1 - ef)))
    (eg1 : g1 = rr * (1 + ef) * (xT - f1) / Sel) (eg2 : g2 = rr * (1 - ef) * (xT - f2) / Sel) :
    (g1 / (xT - f1) - g2 / (xT - f2)) / (g1 / (xT - f1) + g2 / (xT - f2)) = ef := by
  subst eg2 eg1 ef2 ef1
  grind

/-- With xT, x2 and y1 held fixed, the derivative of site 1's oxide loss at full clearing with respect to its clearing time x1 is −y1(xT − x2)/(xT − x1)². -/
theorem deriv_loss_at_full_clearing_wrt_first_clearing_time (xT x1 x2 y1 : ℝ) (hxT : 0 < xT) (hx1 : 0 < x1) (hx2 : 0 < x2) (hy1 : 0 < y1)
    (hne : xT - x1 ≠ 0) (hne1 : (xT - x1) ^ 2 ≠ 0) :
    deriv (fun x1 ↦ y1 * (x2 - x1) / (xT - x1)) x1 = (-y1) * (xT - x2) / (xT - x1) ^ 2 := by
  have hder : HasDerivAt (fun x1 ↦ y1 * (x2 - x1) / (xT - x1)) _ x1 :=
    (((hasDerivAt_id' _).const_sub x2).const_mul y1).fun_div ((hasDerivAt_id' _).const_sub xT) hne
  rw [hder.deriv]
  ring

/-- With xT, x1 and y1 held fixed, the derivative of site 1's oxide loss at full clearing with respect to site 2's clearing time x2 is y1/(xT − x1), the oxide etch rate at site 1. -/
theorem deriv_loss_at_full_clearing_wrt_second_clearing_time (xT x1 x2 y1 : ℝ) (hxT : 0 < xT) (hx1 : 0 < x1) (hx2 : 0 < x2) (hy1 : 0 < y1)
    (hne : xT - x1 ≠ 0) :
    deriv (fun x2 ↦ y1 * (x2 - x1) / (xT - x1)) x2 = y1 / (xT - x1) := by
  have hder : HasDerivAt (fun x2 ↦ y1 * (x2 - x1) / (xT - x1)) _ x2 :=
    (((hasDerivAt_id' _).sub_const x1).const_mul y1).div_const (xT - x1)
  rw [hder.deriv]
  ring

end EtchRateNonUniformityAndOxide
